import Mathlib

/-!
# Sequential tunnelling through a degenerate quantum dot level: plateau currents at opposite bias

A quantum dot between two leads has a d-fold degenerate level of energy e0. Its capacitances to left lead, right lead and gate are cl, cr, cg, with sum Cs; their potentials are −vb/2, +vb/2, vg. With N electrons of charge −q, its energy is E(N) = N·e0 + (−N·q−cl·vb/2+cr·vb/2+cg·vg)²/(2Cs).

Tunnelling is sequential, with at most one electron on the dot. The left and right tunnel rates per state, gL and gR, are independent of state, energy and bias. The lead occupations at the transition energy are fl and fr, with u=1−fl, v=fr. One state's entry and exit rates, summed over leads, are a and b. J is the stationary left-to-right electron flow (current divided by q); Jp and Jm are its plateau magnitudes for filling from the left and from the right. Finally, rho=gL/gR and rs=Jp/Jm.
-/

open Real

namespace SequentialTunnellingThroughADegenerateQuantum

/-- The energy E(1) − E(0) for adding the first electron is e0 + q²/(2Cs), shifted by the gate term −q·cg·vg/Cs and the bias term q·vb·(cl − cr)/(2Cs). -/
theorem first_electron_addition_energy (e0 q cl cr cg vb vg Cs : ℝ) (he0 : 0 < e0) (hq : 0 < q) (hcl : 0 < cl) (hcr : 0 < cr)
    (hcg : 0 < cg) (hvb : 0 < vb) (hvg : 0 < vg) (eCs : Cs = cl + cr + cg) :
    1 * e0 + ((-1) * q - cl * vb / 2 + cr * vb / 2 + cg * vg) ^ 2 / (2 * (cl + cr + cg)) - (0 * e0 + ((-0) * q - cl * vb / 2 + cr * vb / 2 + cg * vg) ^ 2 / (2 * (cl + cr + cg))) = e0 + q ^ 2 / (2 * Cs) - q * cg * vg / Cs + q * vb * (cl - cr) / (2 * Cs) := by
  subst eCs
  field_simp
  ring

/-- The second difference E(2) − 2E(1) + E(0) equals the charging energy q²/Cs. -/
theorem addition_energies_differ_by_charging_energy (e0 q cl cr cg vb vg Cs : ℝ) (he0 : 0 < e0) (hq : 0 < q) (hcl : 0 < cl) (hcr : 0 < cr)
    (hcg : 0 < cg) (hvb : 0 < vb) (hvg : 0 < vg) (eCs : Cs = cl + cr + cg) :
    2 * e0 + ((-2) * q - cl * vb / 2 + cr * vb / 2 + cg * vg) ^ 2 / (2 * (cl + cr + cg)) - 2 * (1 * e0 + ((-1) * q - cl * vb / 2 + cr * vb / 2 + cg * vg) ^ 2 / (2 * (cl + cr + cg))) + (0 * e0 + ((-0) * q - cl * vb / 2 + cr * vb / 2 + cg * vg) ^ 2 / (2 * (cl + cr + cg))) = q ^ 2 / Cs := by
  subst eCs
  field_simp
  ring

/-- With probability b/(d·a + b) for the empty dot and d·a/(d·a + b) for the occupied dot, the net electron flow through the left barrier equals J = d·gL·gR·(fl − fr)/(gL·[1 + (d − 1)·fl] + gR·[1 + (d − 1)·fr]). -/
theorem stationary_flow_through_left_barrier (gL gR fl fr d J a b : ℝ) (hgL : 0 < gL) (hgR : 0 < gR) (hfl : 0 < fl) (hfr : 0 < fr)
    (hd : 0 < d) (hne : gL * (1 + (d - 1) * fl) + gR * (1 + (d - 1) * fr) ≠ 0)
    (hne1 : d * a + b ≠ 0)
    (eJ : J = d * gL * gR * (fl - fr) / (gL * (1 + (d - 1) * fl) + gR * (1 + (d - 1) * fr)))
    (ea : a = gL * fl + gR * fr) (eb : b = gL * (1 - fl) + gR * (1 - fr)) :
    gL * (d * fl * b - (1 - fl) * d * a) / (d * a + b) = J := by
  subst eb ea eJ
  ring

/-- At fl = 1 and fr = 0, the expression for the stationary flow equals Jp = d·gL·gR/(d·gL + gR). -/
theorem plateau_for_filling_from_left (gL gR d Jp : ℝ) (hgL : 0 < gL) (hgR : 0 < gR) (hd : 0 < d)
    (hne : gL * (1 + (d - 1) * 1) + gR * (1 + (d - 1) * 0) ≠ 0)
    (eJp : Jp = d * gL * gR / (d * gL + gR)) :
    d * gL * gR * (1 - 0) / (gL * (1 + (d - 1) * 1) + gR * (1 + (d - 1) * 0)) = Jp := by
  subst eJp
  ring

/-- At fl = 0 and fr = 1, the expression for the stationary flow equals −Jm, where Jm = d·gL·gR/(gL + d·gR). -/
theorem plateau_for_filling_from_right (gL gR d Jm : ℝ) (hgL : 0 < gL) (hgR : 0 < gR) (hd : 0 < d)
    (hne : gL * (1 + (d - 1) * 0) + gR * (1 + (d - 1) * 1) ≠ 0)
    (eJm : Jm = d * gL * gR / (gL + d * gR)) :
    d * gL * gR * (0 - 1) / (gL * (1 + (d - 1) * 0) + gR * (1 + (d - 1) * 1)) = -Jm := by
  subst eJm
  ring

/-- For lead occupations fl = 1 − u and fr = v, the stationary flow divided by the plateau value Jp is (1 − u − v)/Q, where Q = 1 + (d − 1)·(gR·v − gL·u)/(d·gL + gR). -/
theorem flow_relative_to_plateau (gL gR u v d Jp : ℝ) (hgL : 0 < gL) (hgR : 0 < gR) (hu : 0 < u) (hv : 0 < v) (hd : 0 < d)
    (hne : gL * (1 + (d - 1) * (1 - u)) + gR * (1 + (d - 1) * v) ≠ 0)
    (hne1 : 1 + (d - 1) * (gR * v - gL * u) / (d * gL + gR) ≠ 0)
    (eJp : Jp = d * gL * gR / (d * gL + gR)) :
    d * gL * gR * (1 - u - v) / (gL * (1 + (d - 1) * (1 - u)) + gR * (1 + (d - 1) * v)) / Jp = (1 - u - v) / (1 + (d - 1) * (gR * v - gL * u) / (d * gL + gR)) := by
  subst eJp
  field_simp
  ring

/-- For deviations u and v of the lead occupations from their plateau values, the product of 1 − u − d·v and 1 + (d − 1)·v equals 1 − u − v minus (d − 1)·v·(u + d·v). -/
theorem product_identity_for_thermal_deviation (u v d : ℝ) (hu : 0 < u) (hv : 0 < v) (hd : 0 < d) :
    (1 - u - d * v) * (1 + (d - 1) * v) = 1 - u - v - (d - 1) * v * (u + d * v) := by
  ring

/-- With gL = rho·gR, the ratio Jp/Jm of the two plateaus equals rs = (rho + d)/(d·rho + 1). -/
theorem plateau_ratio_from_barrier_asymmetry (gR rho d rs : ℝ) (hgR : 0 < gR) (hrho : 0 < rho) (hd : 0 < d)
    (ers : rs = (rho + d) / (d * rho + 1)) :
    d * (rho * gR) * gR / (d * (rho * gR) + gR) / (d * (rho * gR) * gR / (rho * gR + d * gR)) = rs := by
  subst ers
  field_simp

/-- The derivative of the plateau ratio (rho + d)/(d·rho + 1) with respect to the barrier asymmetry rho is (1 − d²)/(d·rho + 1)². -/
theorem derivative_of_plateau_ratio_in_asymmetry (rho d : ℝ) (hrho : 0 < rho) (hd : 0 < d) :
    deriv (fun rho ↦ (rho + d) / (d * rho + 1)) rho = (1 - d ^ 2) / (d * rho + 1) ^ 2 := by
  have hder : HasDerivAt (fun rho ↦ (rho + d) / (d * rho + 1)) _ rho :=
    ((hasDerivAt_id' _).add_const d).fun_div (((hasDerivAt_id' _).const_mul d).add_const 1) (by positivity)
  rw [hder.deriv]
  ring

/-- The degeneracy d minus the plateau ratio rs equals (d² − 1)·rho/(d·rho + 1). -/
theorem degeneracy_minus_plateau_ratio (rho d rs : ℝ) (hrho : 0 < rho) (hd : 0 < d) (ers : rs = (rho + d) / (d * rho + 1)) :
    d - rs = (d ^ 2 - 1) * rho / (d * rho + 1) := by
  subst ers
  field_simp
  ring

end SequentialTunnellingThroughADegenerateQuantum
